import Mathlib

/-!
# Error propagation for the compressibility and critical-field stress coefficient of a superconducting crystal

A type-I superconducting rod lies parallel to the field at fixed temperature. Premises: complete field exclusion, no demagnetizing field, a nonmagnetic normal state, a reversible transition, small strains and field-independent elasticity.

Relative length readings along one axis are x0 (superconducting, zero field), x1 (superconducting, critical field) and x2 (normal, critical field). They count from an arbitrary reference and are assumed positive. Each has standard uncertainty q. The critical field b = μ₀H_c has standard uncertainty qb; mu is μ₀. All errors are independent.

For uniaxial pressure p along that axis, the model gives the superconducting state's linear compressibility kx = −(1/V)∂V/∂p = −2·mu·(x1 − x0)/b², with V the volume, and the stress coefficient gx = ∂b/∂p = mu·(x2 − x1)/b. The theorems take these formulas as given and evaluate the first-order error propagation sums, in which deriv is the partial derivative with respect to the named variable.
-/

open Real

namespace ErrorPropagationForTheCompressibilityAnd

/-- The first-order variance of the linear compressibility kx, propagated from the readings x0 and x1 and the critical field b, equals 8·mu²·q²/b⁴ + 4·kx²·qb²/b². -/
theorem propagated_variance_of_linear_compressibility (mu x0 x1 b q qb kx : ℝ) (hmu : 0 < mu) (hx0 : 0 < x0) (hx1 : 0 < x1) (hb : 0 < b)
    (hq : 0 < q) (hqb : 0 < qb) (ekx : kx = (-2) * mu * (x1 - x0) / b ^ 2) :
    q ^ 2 * ((deriv (fun x0 ↦ (-2) * mu * (x1 - x0) / b ^ 2) x0) ^ 2 + (deriv (fun x1 ↦ (-2) * mu * (x1 - x0) / b ^ 2) x1) ^ 2) + qb ^ 2 * (deriv (fun b ↦ (-2) * mu * (x1 - x0) / b ^ 2) b) ^ 2 = 8 * mu ^ 2 * q ^ 2 / b ^ 4 + 4 * kx ^ 2 * qb ^ 2 / b ^ 2 := by
  subst ekx
  have hder1 : HasDerivAt (fun x0 ↦ (-2) * mu * (x1 - x0) / b ^ 2) _ x0 :=
    (((hasDerivAt_id' _).const_sub x1).const_mul ((-2) * mu)).div_const (b ^ 2)
  have hder2 : HasDerivAt (fun x1 ↦ (-2) * mu * (x1 - x0) / b ^ 2) _ x1 :=
    (((hasDerivAt_id' _).sub_const x0).const_mul ((-2) * mu)).div_const (b ^ 2)
  have hder3 : HasDerivAt (fun b ↦ (-2) * mu * (x1 - x0) / b ^ 2) _ b :=
    (hasDerivAt_const _ ((-2) * mu * (x1 - x0))).fun_div ((hasDerivAt_id' _).fun_pow 2) (by positivity)
  rw [hder1.deriv, hder2.deriv, hder3.deriv]
  field_simp
  ring

/-- The first-order variance of the stress coefficient gx, propagated from the readings x1 and x2 and the critical field b, equals 2·mu²·q²/b² + gx²·qb²/b². -/
theorem propagated_variance_of_critical_field_stress_coefficient (mu x1 x2 b q qb gx : ℝ) (hmu : 0 < mu) (hx1 : 0 < x1) (hx2 : 0 < x2) (hb : 0 < b)
    (hq : 0 < q) (hqb : 0 < qb) (egx : gx = mu * (x2 - x1) / b) :
    q ^ 2 * ((deriv (fun x1 ↦ mu * (x2 - x1) / b) x1) ^ 2 + (deriv (fun x2 ↦ mu * (x2 - x1) / b) x2) ^ 2) + qb ^ 2 * (deriv (fun b ↦ mu * (x2 - x1) / b) b) ^ 2 = 2 * mu ^ 2 * q ^ 2 / b ^ 2 + gx ^ 2 * qb ^ 2 / b ^ 2 := by
  subst egx
  have hder1 : HasDerivAt (fun x1 ↦ mu * (x2 - x1) / b) _ x1 :=
    (((hasDerivAt_id' _).const_sub x2).const_mul mu).div_const b
  have hder2 : HasDerivAt (fun x2 ↦ mu * (x2 - x1) / b) _ x2 :=
    (((hasDerivAt_id' _).sub_const x1).const_mul mu).div_const b
  have hder3 : HasDerivAt (fun b ↦ mu * (x2 - x1) / b) _ b :=
    (hasDerivAt_const _ (mu * (x2 - x1))).fun_div (hasDerivAt_id' _) (by positivity)
  rw [hder1.deriv, hder2.deriv, hder3.deriv]
  ring

/-- The first-order covariance of kx and gx, propagated from their shared reading x1 and the shared critical field b, equals 2·mu²·q²/b³ + 2·kx·gx·qb²/b². -/
theorem propagated_covariance_of_compressibility_and_stress_coefficient (mu x0 x1 x2 b q qb gx kx : ℝ) (hmu : 0 < mu) (hx0 : 0 < x0) (hx1 : 0 < x1)
    (hx2 : 0 < x2) (hb : 0 < b) (hq : 0 < q) (hqb : 0 < qb) (egx : gx = mu * (x2 - x1) / b)
    (ekx : kx = (-2) * mu * (x1 - x0) / b ^ 2) :
    q ^ 2 * deriv (fun x1 ↦ (-2) * mu * (x1 - x0) / b ^ 2) x1 * deriv (fun x1 ↦ mu * (x2 - x1) / b) x1 + qb ^ 2 * deriv (fun b ↦ (-2) * mu * (x1 - x0) / b ^ 2) b * deriv (fun b ↦ mu * (x2 - x1) / b) b = 2 * mu ^ 2 * q ^ 2 / b ^ 3 + 2 * kx * gx * qb ^ 2 / b ^ 2 := by
  subst ekx egx
  have hder1 : HasDerivAt (fun x1 ↦ (-2) * mu * (x1 - x0) / b ^ 2) _ x1 :=
    (((hasDerivAt_id' _).sub_const x0).const_mul ((-2) * mu)).div_const (b ^ 2)
  have hder2 : HasDerivAt (fun x1 ↦ mu * (x2 - x1) / b) _ x1 :=
    (((hasDerivAt_id' _).const_sub x2).const_mul mu).div_const b
  have hder3 : HasDerivAt (fun b ↦ (-2) * mu * (x1 - x0) / b ^ 2) _ b :=
    (hasDerivAt_const _ ((-2) * mu * (x1 - x0))).fun_div ((hasDerivAt_id' _).fun_pow 2) (by positivity)
  have hder4 : HasDerivAt (fun b ↦ mu * (x2 - x1) / b) _ b :=
    (hasDerivAt_const _ (mu * (x2 - x1))).fun_div (hasDerivAt_id' _) (by positivity)
  rw [hder1.deriv, hder2.deriv, hder3.deriv, hder4.deriv]
  field_simp
  ring

end ErrorPropagationForTheCompressibilityAnd
